import Mathlib

/-!
# Boundary conditions for the stress function of an elastic imprint stamp

A linearly elastic stamp of thickness d lies on a thin liquid film. It is in plane strain, and the film loads it with a pressure ripple P cos kx of wavenumber k. The shear stress from the film is neglected, and the opposite face of the stamp is free. The stresses follow from an Airy stress function f(Z) cos kx, where Z is the distance from the free face towards the film. In the theorems, s = kZ is the dimensionless depth and q = kd > 0 the dimensionless thickness, so the free face is at s = 0 and the film face at s = q. The quotient with denominator sinh²q − q², assumed nonzero, is the scaled amplitude k²f/P. Derivatives are taken with respect to s at fixed q.
-/

open Real

namespace BoundaryConditionsForTheStressFunction

/-- The scaled stress-function amplitude vanishes at the free face of the stamp. This is the condition of zero normal stress there. -/
theorem stress_function_zero_at_free_face (q : ℝ) (hq : 0 < q) (hne : (sinh q) ^ 2 - q ^ 2 ≠ 0) :
    ((sinh q + q * cosh q) * (sinh 0 - 0 * cosh 0) + q * sinh q * 0 * sinh 0) / ((sinh q) ^ 2 - q ^ 2) + 1 = 1 := by
  norm_num

/-- The derivative of the scaled stress-function amplitude with respect to s vanishes at the free face. This is the condition of zero shear stress there. -/
theorem stress_function_deriv_zero_at_free_face (q : ℝ) (hq : 0 < q) (hne : (sinh q) ^ 2 - q ^ 2 ≠ 0) :
    deriv (fun s ↦ ((sinh q + q * cosh q) * (sinh s - s * cosh s) + q * sinh q * s * sinh s) / ((sinh q) ^ 2 - q ^ 2)) 0 + 1 = 1 := by
  have hder : HasDerivAt (fun s ↦ ((sinh q + q * cosh q) * (sinh s - s * cosh s) + q * sinh q * s * sinh s) / ((sinh q) ^ 2 - q ^ 2)) _ 0 :=
    ((((hasDerivAt_id' _).sinh.fun_sub ((hasDerivAt_id' _).fun_mul (hasDerivAt_id' _).cosh)).const_mul (sinh q + q * cosh q)).fun_add (((hasDerivAt_id' _).const_mul (q * sinh q)).fun_mul (hasDerivAt_id' _).sinh)).div_const ((sinh q) ^ 2 - q ^ 2)
  rw [hder.deriv]
  norm_num

/-- The derivative of the scaled stress-function amplitude with respect to s vanishes at the film face. This is the condition of zero shear stress there. -/
theorem stress_function_deriv_zero_at_film_face (q : ℝ) (hq : 0 < q) (hne : (sinh q) ^ 2 - q ^ 2 ≠ 0) :
    deriv (fun s ↦ ((sinh q + q * cosh q) * (sinh s - s * cosh s) + q * sinh q * s * sinh s) / ((sinh q) ^ 2 - q ^ 2)) q + 1 = 1 := by
  have hder : HasDerivAt (fun s ↦ ((sinh q + q * cosh q) * (sinh s - s * cosh s) + q * sinh q * s * sinh s) / ((sinh q) ^ 2 - q ^ 2)) _ q :=
    ((((hasDerivAt_id' _).sinh.fun_sub ((hasDerivAt_id' _).fun_mul (hasDerivAt_id' _).cosh)).const_mul (sinh q + q * cosh q)).fun_add (((hasDerivAt_id' _).const_mul (q * sinh q)).fun_mul (hasDerivAt_id' _).sinh)).div_const ((sinh q) ^ 2 - q ^ 2)
  rw [hder.deriv]
  ring

end BoundaryConditionsForTheStressFunction
